import Mathlib

/-!
# Composition and fluctuations in a binary alloy of two-site cells

A binary alloy of components 1 and 2 fills a rigid lattice of independent two-site cells, with every site occupied. An unlike pair in a cell has energy w above the mean of the two like pairs, and q = exp(−w/(k_B·T)). The ratio of the activity of component 2 to that of component 1 is l. Cells with 0, 1 and 2 atoms of component 2 have weights 1, 2ql and l², whose sum is xi. X1 and X2 are the mole fractions, and A2 and gam2 are the activity and activity coefficient of component 2, relative to pure component 2 on the same lattice. Phi is the thermodynamic factor 1 + ∂ln γᵢ/∂ln xᵢ, with γᵢ the activity coefficient and xᵢ the mole fraction of component i; it enters in its closed form in q and l. In the last theorem, x is the mole fraction of component 2 in a uniform phase and d the composition shift in a split.
-/

open Real

namespace CompositionAndFluctuationsInABinary

/-- Half the derivative of the logarithm of the cell sum with respect to l, multiplied by l, equals the mole fraction X2 of component 2. The derivative is taken at constant q. -/
theorem half_log_derivative_of_cell_sum_eq_mole_fraction (l q xi X2 : ℝ) (hl : 0 < l) (hq : 0 < q) (exi : xi = 1 + 2 * q * l + l ^ 2)
    (eX2 : X2 = l * (q + l) / xi) :
    l * deriv (fun l ↦ log (1 + 2 * q * l + l ^ 2)) l / 2 = X2 := by
  subst eX2 exi
  have hder : HasDerivAt (fun l ↦ log (1 + 2 * q * l + l ^ 2)) _ l :=
    ((((hasDerivAt_id' _).const_mul (2 * q)).const_add 1).fun_add ((hasDerivAt_id' _).fun_pow 2)).log (by positivity)
  rw [hder.deriv]
  ring

/-- The mole fractions X1 and X2 obtained from the cell weights add up to one. -/
theorem mole_fractions_sum_to_one (l q xi X1 X2 : ℝ) (hl : 0 < l) (hq : 0 < q) (exi : xi = 1 + 2 * q * l + l ^ 2)
    (eX1 : X1 = (1 + q * l) / xi) (eX2 : X2 = l * (q + l) / xi) :
    X1 + X2 = 1 := by
  subst eX2 eX1 exi
  field_simp
  ring

/-- For component 2, the closed expressions for the activity coefficient and the mole fraction multiply to give the activity l/√xi. -/
theorem activity_coefficient_mul_mole_fraction_eq_activity (l q xi A2 X2 gam2 : ℝ) (hl : 0 < l) (hq : 0 < q) (exi : xi = 1 + 2 * q * l + l ^ 2)
    (eA2 : A2 = l / √xi) (eX2 : X2 = l * (q + l) / xi) (egam2 : gam2 = √xi / (q + l)) :
    gam2 * X2 = A2 := by
  subst egam2 eX2 eA2 exi
  grind

/-- The thermodynamic factor Phi equals one half plus q·xi divided by 2(q + 2l + ql²). -/
theorem thermodynamic_factor_eq_half_add_cell_sum_term (l q Phi xi : ℝ) (hl : 0 < l) (hq : 0 < q)
    (ePhi : Phi = (1 + q * l) * (q + l) / (q + 2 * l + q * l ^ 2))
    (exi : xi = 1 + 2 * q * l + l ^ 2) :
    Phi = 1 / 2 + q * xi / (2 * (q + 2 * l + q * l ^ 2)) := by
  subst exi ePhi
  field_simp
  ring

/-- Half the variance of the number of component 2 atoms in a cell equals X1·X2/Phi. -/
theorem half_cell_occupation_variance_eq_mole_fractions_div_factor (l q Phi xi X1 X2 : ℝ) (hl : 0 < l) (hq : 0 < q)
    (ePhi : Phi = (1 + q * l) * (q + l) / (q + 2 * l + q * l ^ 2))
    (exi : xi = 1 + 2 * q * l + l ^ 2) (eX1 : X1 = (1 + q * l) / xi)
    (eX2 : X2 = l * (q + l) / xi) :
    ((2 * q * l + 4 * l ^ 2) / xi - ((2 * q * l + 2 * l ^ 2) / xi) ^ 2) / 2 = X1 * X2 / Phi := by
  subst eX2 eX1 exi ePhi
  field_simp
  ring

/-- The closed expression l(q + 2l + ql²)/xi² for the composition fluctuation per site equals X1·X2/Phi. -/
theorem closed_form_fluctuation_eq_mole_fractions_div_factor (l q Phi xi X1 X2 : ℝ) (hl : 0 < l) (hq : 0 < q)
    (ePhi : Phi = (1 + q * l) * (q + l) / (q + 2 * l + q * l ^ 2))
    (exi : xi = 1 + 2 * q * l + l ^ 2) (eX1 : X1 = (1 + q * l) / xi)
    (eX2 : X2 = l * (q + l) / xi) :
    l * (q + 2 * l + q * l ^ 2) / xi ^ 2 = X1 * X2 / Phi := by
  subst eX2 eX1 exi ePhi
  field_simp

/-- When a phase splits into equal halves with mole fractions x + d and x − d of component 2, the average product of the two components' mole fractions changes by exactly −d². -/
theorem mole_fraction_product_change_on_symmetric_split (x d : ℝ) (hx : 0 < x) (hd : 0 < d) :
    ((x + d) * (1 - x - d) + (x - d) * (1 - x + d)) / 2 - x * (1 - x) = -d ^ 2 := by
  ring

end CompositionAndFluctuationsInABinary
